import Mathlib

/-!
# Second-order quadrupole shifts and the coupling constant of a Bi donor in Si

An ionised Bi donor in Si (nuclear spin J = 9/2) has H/h = −ν₀J_z + (b/2)[3(n·J)² − Xs], with Xs = J(J+1) and |b|J ≪ ν₀. Here u = sin²θ, with θ the angle between quadrupole axis n and field. The levels, labelled by the J_z eigenvalue m, are expanded as ΣcₖTₖ(m) in Racah-normalised tensors Tₖ = T(k,0), with T₁ = m and T₃ = [5m³−(3Xs−1)m]/2.

A1 and A2 are |⟨m+q|T(2,q)|m⟩|² − |⟨m−q|T(2,−q)|m⟩|² for q = 1 and 2; their explicit forms and second-order perturbation theory are premises. sh2 is the second-order level shift in units of b²/ν₀. Both q2 and p2 denote c₂ = b(1−3u/2); p1 = −c₁ and p3 = −c₃ are positive for the spectrum considered. With ν₀ ≈ −c₁, the coupling b solves 7b²+10c₂b−17c₂²−10c₁c₃ = 0; bs is the larger root.
-/

open Real

namespace SecondOrderQuadrupoleShiftsAndThe

/-- For positive m, Xs and u, the second-order perturbation sum (3/2)u(1−u)·A1 + (3/8)u²·A2/2 equals sh2 = (9m/32)[4u(1−u)(4Xs−1−8m²) + u²(2m²+1−2Xs)]. -/
theorem second_order_shift_closed_form (m Xs u A1 A2 sh2 : ℝ) (hm : 0 < m) (hXs : 0 < Xs) (hu : 0 < u)
    (eA1 : A1 = 3 / 8 * ((2 * m + 1) ^ 2 * (Xs - m * (m + 1)) - (2 * m - 1) ^ 2 * (Xs - m * (m - 1))))
    (eA2 : A2 = 3 / 8 * ((Xs - m * (m + 1)) * (Xs - (m + 1) * (m + 2)) - (Xs - m * (m - 1)) * (Xs - (m - 1) * (m - 2))))
    (esh2 : sh2 = 9 * m / 32 * (4 * u * (1 - u) * (4 * Xs - 1 - 8 * m ^ 2) + u ^ 2 * (2 * m ^ 2 + 1 - 2 * Xs))) :
    3 / 2 * u * (1 - u) * A1 + 3 / 8 * u ^ 2 * A2 / 2 = sh2 := by
  subst esh2 eA2 eA1
  ring

/-- For Xs = 99/4 and positive m, u and b, ν₀ times the second-order shift equals −(36/5)(b²−q2²)·T₁(m) + [(17q2²−10b·q2−7b²)/10]·T₃(m), where q2 = b(1−3u/2). -/
theorem second_order_shift_in_rank_one_and_rank_three (m u b q2 : ℝ) (hm : 0 < m) (hu : 0 < u) (hb : 0 < b) (eq2 : q2 = b * (1 - 3 * u / 2)) :
    b ^ 2 * (9 * m / 32 * (4 * u * (1 - u) * (4 * (99 / 4) - 1 - 8 * m ^ 2) + u ^ 2 * (2 * m ^ 2 + 1 - 2 * (99 / 4)))) = (-(36 / 5)) * (b ^ 2 - q2 ^ 2) * m + (17 * q2 ^ 2 - 10 * b * q2 - 7 * b ^ 2) / 10 * (5 * m ^ 3 - (3 * 99 / 4 - 1) * m) / 2 := by
  subst eq2
  ring

/-- For positive p1, p2 and p3, the derivative of the root bs = [−5p2 + √(144p2²+70p1·p3)]/7 with respect to p1 = −c₁, at fixed p2 and p3, is 5p3/(7bs+5p2). -/
theorem coupling_derivative_wrt_minus_c1 (p1 p2 p3 bs : ℝ) (hp1 : 0 < p1) (hp2 : 0 < p2) (hp3 : 0 < p3)
    (hne : 7 * bs + 5 * p2 ≠ 0) (ebs : bs = ((-5) * p2 + √(144 * p2 ^ 2 + 70 * p1 * p3)) / 7) :
    deriv (fun p1 ↦ ((-5) * p2 + √(144 * p2 ^ 2 + 70 * p1 * p3)) / 7) p1 = 5 * p3 / (7 * bs + 5 * p2) := by
  subst ebs
  have hder : HasDerivAt (fun p1 ↦ ((-5) * p2 + √(144 * p2 ^ 2 + 70 * p1 * p3)) / 7) _ p1 :=
    ((((((hasDerivAt_id' _).const_mul 70).mul_const p3).const_add (144 * p2 ^ 2)).sqrt (by positivity)).const_add ((-5) * p2)).div_const 7
  rw [hder.deriv]
  ring

/-- For positive p1, p2 and p3, the derivative of the root bs = [−5p2 + √(144p2²+70p1·p3)]/7 with respect to p3 = −c₃, at fixed p1 and p2, is 5p1/(7bs+5p2). -/
theorem coupling_derivative_wrt_minus_c3 (p1 p2 p3 bs : ℝ) (hp1 : 0 < p1) (hp2 : 0 < p2) (hp3 : 0 < p3)
    (hne : 7 * bs + 5 * p2 ≠ 0) (ebs : bs = ((-5) * p2 + √(144 * p2 ^ 2 + 70 * p1 * p3)) / 7) :
    deriv (fun p3 ↦ ((-5) * p2 + √(144 * p2 ^ 2 + 70 * p1 * p3)) / 7) p3 = 5 * p1 / (7 * bs + 5 * p2) := by
  subst ebs
  have hder : HasDerivAt (fun p3 ↦ ((-5) * p2 + √(144 * p2 ^ 2 + 70 * p1 * p3)) / 7) _ p3 :=
    (((((hasDerivAt_id' _).const_mul (70 * p1)).const_add (144 * p2 ^ 2)).sqrt (by positivity)).const_add ((-5) * p2)).div_const 7
  rw [hder.deriv]
  ring

end SecondOrderQuadrupoleShiftsAndThe
